import Mathlib

/-!
# Steady hydrogen coverage of a surface with dissociative adsorption and first-order desorption

A Ge(100) surface with Nₛ equivalent sites per unit area, each bare or holding one H atom, is held in ideal H₂ gas at constant pressure and temperature. The coverage θ is the occupied fraction of sites. F molecules strike unit area per unit time, and each fills two sites with probability s(1 − θ)². Desorption is first order, removing Nₛkθ atoms per unit area and time. The constants s and k are positive and independent of θ, and no other process acts. The coverage then obeys dθ/dt = k[a(1 − θ)² − θ].

In the theorems, a = 2sF/(Nₛk) > 0 is the dimensionless adsorption parameter, thS is the steady coverage, and phS is the steady bare fraction; thS and phS are given by explicit formulas as hypotheses. The variable x stands for the coverage, so a(1 − x)² − x is dθ/dt divided by k.
-/

open Real

namespace SteadyHydrogenCoverageOfASurface

/-- For a > 0, the coverage thS = (2a + 1 − √(4a + 1))/(2a) satisfies the steady-state condition a(1 − thS)² = thS, in which adsorption equals desorption. -/
theorem steady_coverage_balances_adsorption_and_desorption (a thS : ℝ) (ha : 0 < a) (ethS : thS = (2 * a + 1 - √(4 * a + 1)) / (2 * a)) :
    a * (1 - thS) ^ 2 = thS := by
  subst ethS
  grind

/-- For a > 0, the steady coverage (2a + 1 − √(4a + 1))/(2a) equals (√(4a + 1) − 1)/(√(4a + 1) + 1). -/
theorem steady_coverage_short_form (a thS : ℝ) (ha : 0 < a) (ethS : thS = (2 * a + 1 - √(4 * a + 1)) / (2 * a)) :
    thS = (√(4 * a + 1) - 1) / (√(4 * a + 1) + 1) := by
  subst ethS
  grind

/-- For a > 0, the fraction of sites left bare at the steady coverage, 1 − thS, equals phS = 2/(1 + √(4a + 1)). -/
theorem steady_bare_fraction_closed_form (a phS thS : ℝ) (ha : 0 < a) (ephS : phS = 2 / (1 + √(4 * a + 1)))
    (ethS : thS = (2 * a + 1 - √(4 * a + 1)) / (2 * a)) :
    1 - thS = phS := by
  subst ethS ephS
  grind

/-- For a > 0, the derivative of the scaled net rate a(1 − x)² − x with respect to the coverage x equals −√(4a + 1) at the steady coverage thS. -/
theorem scaled_rate_derivative_at_steady_coverage (a thS : ℝ) (ha : 0 < a) (ethS : thS = (2 * a + 1 - √(4 * a + 1)) / (2 * a)) :
    deriv (fun x ↦ a * (1 - x) ^ 2 - x) thS = -√(4 * a + 1) := by
  subst ethS
  have hder : HasDerivAt (fun x ↦ a * (1 - x) ^ 2 - x) _ ((2 * a + 1 - √(4 * a + 1)) / (2 * a)) :=
    ((((hasDerivAt_id' _).const_sub 1).fun_pow 2).const_mul a).fun_sub (hasDerivAt_id' _)
  rw [hder.deriv]
  grind

end SteadyHydrogenCoverageOfASurface
